import Mathlib

/-!
# Spin Hall strip under a magnet: boundary condition and Joule power

A uniform charge current density J flows along a heavy-metal strip of thickness t, width w, conductivity sig, resistivity rho, spin Hall angle th and spin diffusion length lam. The strip fills 0 < z < t, with an insulator below. On top lies a magnet of length L and width w, an ideal spin sink. The state is steady.

The spin voltage Vₛ is the difference between the spin-up and spin-down voltages, and the spin current density along z is th·J − (sig/2)·dVₛ/dz. The theorems take as given the profile Vₛ(z) = −(2·th·J·lam/sig)·sinh((t − z)/lam)/cosh(t/lam) and the gain G = th·L/(lam·x)·(1 − 1/cosh x), the ratio of spin current to charge current, where x = t/lam. Isp is the prescribed spin current into the magnet in charge-current units, and p = x/(1 − 1/cosh x)² is the dimensionless power factor.
-/

open Real

namespace SpinHallStripUnderAMagnet

/-- For the given spin voltage profile, (sig/2)·dVₛ/dz at z = 0 equals the spin Hall term th·J, so the spin current density vanishes at the insulating boundary. -/
theorem spin_current_vanishes_at_insulator (t lam th J sig : ℝ) (ht : 0 < t) (hlam : 0 < lam) (hth : 0 < th) (hJ : 0 < J)
    (hsig : 0 < sig) :
    sig / 2 * deriv (fun z ↦ (-(2 * th * J * lam / sig)) * sinh ((t - z) / lam) / cosh (t / lam)) 0 = th * J := by
  have hder : HasDerivAt (fun z ↦ (-(2 * th * J * lam / sig)) * sinh ((t - z) / lam) / cosh (t / lam)) _ 0 :=
    ((((hasDerivAt_id' _).const_sub t).div_const lam).sinh.const_mul (-(2 * th * J * lam / sig))).div_const (cosh (t / lam))
  rw [hder.deriv]
  field_simp
  ring

/-- The Joule power of the charge current Isp/G in the strip segment under the magnet, of resistance rho·L/(w·lam·x), equals the thickness-independent prefactor Isp²·rho·lam/(w·th²·L) times p = x/(1 − 1/cosh x)². -/
theorem joule_power_eq_prefactor_mul_power_factor (lam th x L w rho Isp p : ℝ) (hlam : 0 < lam) (hth : 0 < th) (hx : 0 < x) (hL : 0 < L)
    (hw : 0 < w) (hrho : 0 < rho) (hIsp : 0 < Isp) (hne : (1 - 1 / cosh x) ^ 2 ≠ 0)
    (hne1 : th * L / (lam * x) * (1 - 1 / cosh x) ≠ 0) (ep : p = x / (1 - 1 / cosh x) ^ 2) :
    (Isp / (th * L / (lam * x) * (1 - 1 / cosh x))) ^ 2 * rho * L / (w * lam * x) = Isp ^ 2 * rho * lam / (w * th ^ 2 * L) * p := by
  subst ep
  field_simp

end SpinHallStripUnderAMagnet
